import Mathlib

/-!
# Local-field factors of TO and LO modes in a polar crystal

In the long-wavelength optical vibrations of a polar crystal such as GaAs₁₋ₓPₓ, displaced ions produce a polarization Π. The local field also polarizes the electrons, as given by the Clausius–Mossotti relation. The Lorentz local field is the macroscopic field E plus 𝒫/(3ε₀), where 𝒫 is the total polarization. Without retardation, E = 0 for transverse (TO) modes and E = −𝒫/ε₀ for longitudinal (LO) modes.

The symbol ep is the high-frequency relative permittivity ε∞, assumed positive. gTs and gLs are the local fields of the TO and LO modes in units of Π/ε₀, with their closed forms in ep as premises. PTs and PLs are the corresponding total polarizations in units of Π: the ionic part 1 plus the electronic part 3(ep − 1)/(ep + 2) times the local field.
-/

open Real

namespace LocalFieldFactorsOfToAnd

/-- For TO modes, the local field gTs = (ep + 2)/9 equals one third of the total polarization PTs. This is the Lorentz relation with zero macroscopic field. -/
theorem to_local_field_eq_third_of_total_polarization (ep gTs PTs : ℝ) (hep : 0 < ep) (egTs : gTs = (ep + 2) / 9)
    (ePTs : PTs = 1 + 3 * (ep - 1) / (ep + 2) * gTs) :
    gTs = PTs / 3 := by
  subst ePTs egTs
  field_simp
  ring

/-- For LO modes, the local field gLs = −2(ep + 2)/(9 ep) equals the macroscopic field −PLs plus one third of the total polarization PLs. This is the Lorentz relation with the longitudinal macroscopic field. -/
theorem lo_local_field_eq_macroscopic_field_add_third_of_total_polarization (ep gLs PLs : ℝ) (hep : 0 < ep) (egLs : gLs = (-2) * (ep + 2) / (9 * ep))
    (ePLs : PLs = 1 + 3 * (ep - 1) / (ep + 2) * gLs) :
    gLs = (-PLs) + PLs / 3 := by
  subst ePLs egLs
  field_simp
  ring

end LocalFieldFactorsOfToAnd
